import Mathlib

/-!
# Dopant balance at a moving oxide–silicon interface: algebraic steps

Oxide thickness on doped silicon grows at rate v, consuming thickness a of silicon per unit oxide thickness. The dopant, initially at uniform concentration Cb, has diffusivity D in silicon and is immobile in the oxide. The segregation coefficient seg is the interface concentration ratio, silicon over oxide.

Let x be depth below the moving interface, u the concentration minus Cb, and δ = a − 1/seg. The premises are ∂u/∂t = D·∂²u/∂x² + a·v·∂u/∂x and, at x = 0, the flux balance −D·∂u/∂x = v·δ·(Cb + u). Let w equal u where δ·u < 0, and zero elsewhere.

The symbol ws is the interface value of u in the first theorem and of w in the second. In the third, n = √(∫w²dx) and q = √(∫(∂w/∂x)²dx), integrated over x > 0, and kap = |δ − a/2|.
-/

open Real

namespace DopantBalanceAtAMovingOxide

/-- The diffusive flux into the silicon, v·δ·(Cb + ws), minus the moving-interface term a·v·ws equals v·(a·Cb − (Cb + ws)/seg). This is the dopant originally in the silicon consumed per unit time minus the dopant taken up by the oxide per unit time. -/
theorem excess_dose_rate_terms_eq_consumed_minus_oxide_uptake (a seg v Cb ws : ℝ) (ha : 0 < a) (hseg : 0 < seg) (hv : 0 < v) (hCb : 0 < Cb) :
    v * (a - 1 / seg) * (Cb + ws) - a * v * ws = v * (a * Cb - (Cb + ws) / seg) := by
  ring

/-- The interface terms in the rate of change of ½∫w²dx, namely ws·v·δ·(Cb + ws) − a·v·ws²/2, equal the linear term v·Cb·δ·ws plus the quadratic term (δ − a/2)·v·ws². -/
theorem interface_terms_split_into_linear_and_quadratic (a seg v Cb ws : ℝ) (ha : 0 < a) (hseg : 0 < seg) (hv : 0 < v) (hCb : 0 < Cb) :
    ws * v * (a - 1 / seg) * (Cb + ws) - a * v * ws ^ 2 / 2 = v * Cb * (a - 1 / seg) * ws + (a - 1 / seg - a / 2) * v * ws ^ 2 := by
  ring

/-- For positive D, v, n, q and kap, the expression 2·kap·v·n·q − D·q², which serves as an upper bound on the rate of change of ½∫w²dx, equals kap²·v²·n²/D minus D times the square of q − kap·v·n/D. -/
theorem interface_bound_minus_diffusion_completed_square (D v n q kap : ℝ) (hD : 0 < D) (hv : 0 < v) (hn : 0 < n) (hq : 0 < q) (hkap : 0 < kap) :
    2 * kap * v * n * q - D * q ^ 2 = kap ^ 2 * v ^ 2 * n ^ 2 / D - D * (q - kap * v * n / D) ^ 2 := by
  field_simp
  ring

end DopantBalanceAtAMovingOxide
